import Mathlib

/-!
# Relativistic Thomas–Fermi atom: algebraic steps in the electron density

An atom with a point nucleus of charge Z is treated in Hartree atomic units. Its electrons, at zero temperature, have kinetic energy K(p) = √(c²p² + c⁴) − c². Their density follows from filling local momentum spheres or from counting semiclassical orbits. In the orbit count, an angular momentum interval dL contains 4L dL channels (radial problems, spin included). Each holds pr/π electrons per unit radius, with pr taken at the highest occupied energy.

Here cc is the speed of light c, r the radius, pr the radial momentum, ell the angular momentum L, and b the transverse momentum L/r. ph is the kinetic energy φ at r of an electron with the highest occupied energy. L0 = √(2r²φ) and lam = rφ/c are angular momenta. In the bare field φ = Z/r, sv = √(1 + x), where x = r/r_c and r_c = Z/(2c²).
-/

open Real

namespace RelativisticThomasFermiAtomAlgebraicSteps

/-- For φ > 0, the squared Fermi momentum p_F² = 2φ + φ²/c² satisfies c²p_F² + c⁴ = (φ + c²)², the squared form of the condition K(p_F) = φ. -/
theorem fermi_momentum_satisfies_squared_dispersion (ph cc : ℝ) (hph : 0 < ph) (hcc : 0 < cc) :
    cc ^ 2 * (2 * ph + ph ^ 2 / cc ^ 2) + cc ^ 4 = (ph + cc ^ 2) ^ 2 := by
  field_simp
  ring

/-- For positive sv with sv² ≠ 1, the expression 2sv⁴/(sv² − 1), which is the integrand of the bare-field electron number in the variable sv up to a constant factor, equals 2sv² + 2 + 2/(sv² − 1). -/
theorem electron_count_integrand_decomposition (sv : ℝ) (hsv : 0 < sv) (hne : sv ^ 2 - 1 ≠ 0) :
    2 * sv ^ 4 / (sv ^ 2 - 1) = 2 * sv ^ 2 + 2 + 2 / (sv ^ 2 - 1) := by
  field_simp
  ring

/-- For positive radial and transverse momenta, the radial velocity, the derivative of K with respect to pr at fixed b, multiplied by (1 + K/c²)/pr equals 1. -/
theorem reciprocal_of_radial_velocity (cc pr b : ℝ) (hcc : 0 < cc) (hpr : 0 < pr) (hb : 0 < b) :
    deriv (fun pr ↦ √(cc ^ 2 * (pr ^ 2 + b ^ 2) + cc ^ 4) - cc ^ 2) pr * ((1 + (√(cc ^ 2 * (pr ^ 2 + b ^ 2) + cc ^ 4) - cc ^ 2) / cc ^ 2) / pr) = 1 := by
  have hder : HasDerivAt (fun pr ↦ √(cc ^ 2 * (pr ^ 2 + b ^ 2) + cc ^ 4) - cc ^ 2) _ pr :=
    ((((((hasDerivAt_id' _).fun_pow 2).add_const (b ^ 2)).const_mul (cc ^ 2)).add_const (cc ^ 4)).sqrt (by positivity)).sub_const (cc ^ 2)
  rw [hder.deriv]
  field_simp
  ring

/-- The leading-order relativistic excess of the radial density, taken as 2·lam² channels each contributing L0/(πr), divided by the nonrelativistic radial density 4·L0³/(3πr), equals 3·lam²/(2·L0²). -/
theorem leading_relativistic_excess_ratio (r L0 lam : ℝ) (hr : 0 < r) (hL0 : 0 < L0) (hlam : 0 < lam) :
    2 * lam ^ 2 * L0 / (π * r) / (4 * L0 ^ 3 / (3 * π * r)) = 3 * lam ^ 2 / (2 * L0 ^ 2) := by
  field_simp
  ring

/-- Per unit radius and unit angular momentum, the product of the phase-space density of states 2/(2π)³, the shell area 4πr², the transverse momentum ring factor 2πL/r² and the radial momentum span 2·pr equals the orbit count 4L·pr/π. -/
theorem phase_space_weight_eq_channel_weight (r pr ell : ℝ) (hr : 0 < r) (hpr : 0 < pr) (hell : 0 < ell) :
    2 / (2 * π) ^ 3 * 4 * π * r ^ 2 * (2 * π * ell / r ^ 2) * 2 * pr = 4 * ell * pr / π := by
  field_simp

end RelativisticThomasFermiAtomAlgebraicSteps
